import Mathlib

/-!
# Charging a capacitor through a resistor: linear ramp and four-step staircase

A capacitor C, initially empty, is charged through a series resistance R by a source whose voltage rises from 0 to vv. R and C are constant, and tc = RC is the time constant. The voltage u across the resistor (source minus capacitor voltage) obeys du/dt + u/tc = dv/dt, where v is the source voltage.

Two source waveforms occur. In the linear ramp, v rises at the constant rate vv/tt; tt is the duration of the ramp and t the time since its start. In the staircase, v rises in four equal jumps of vv/4, separated by equal waits δ. Here p = exp(−δ/tc) is the factor by which u decays during one wait. Staircase heats are given in units of C·vv²/32, the heat of a single jump of vv/4 that settles fully.
-/

open Real

namespace ChargingACapacitorThroughAResistor

/-- During the linear ramp, the resistor voltage u(t) = (vv·tc/tt)·(1 − exp(−t/tc)) satisfies the circuit equation du/dt + u/tc = vv/tt. -/
theorem ramp_resistor_voltage_satisfies_circuit_equation (t vv tt tc : ℝ) (ht : 0 < t) (hvv : 0 < vv) (htt : 0 < tt) (htc : 0 < tc) :
    deriv (fun t ↦ vv * tc / tt * (1 - exp ((-t) / tc))) t + vv * tc / tt * (1 - exp ((-t) / tc)) / tc = vv / tt := by
  have hder : HasDerivAt (fun t ↦ vv * tc / tt * (1 - exp ((-t) / tc))) _ t :=
    (((hasDerivAt_id' _).fun_neg.div_const tc).exp.const_sub 1).const_mul (vv * tc / tt)
  rw [hder.deriv]
  field_simp
  ring

/-- For four equally spaced jumps, the heat added up over the three waits and the final complete decay equals the sum over pairs of jumps, 4 + 2(3p + 2p² + p³), in units of C·vv²/32. -/
theorem four_step_heat_by_intervals_eq_sum_over_jump_pairs (p : ℝ) (hp : 0 < p) :
    (1 - p ^ 2) * (1 + (1 + p) ^ 2 + (1 + p + p ^ 2) ^ 2) + (1 + p + p ^ 2 + p ^ 3) ^ 2 = 4 + 2 * (3 * p + 2 * p ^ 2 + p ^ 3) := by
  ring

end ChargingACapacitorThroughAResistor
